import Mathlib

/-!
# Specular and diffuse fractions of an island-covered surface at the anti-Bragg condition

A simple cubic crystal with spacing a has a periodically repeated surface patch with two height levels. The symbol th is the coverage θ, the fraction of columns raised by one layer. Scattering is kinematic and coherent, with attenuation measured from the top of each column. Intensities are normalised to the specular intensity of a flat surface. With phase per layer φ = q_z·a, where q_z is the wavevector transfer normal to the surface, the specular fraction is 1 − 4θ(1 − θ)sin²(φ/2). The diffuse fraction, summed over the nonzero in-plane grid points of one surface Brillouin zone, is 4θ(1 − θ)sin²(φ/2). These expressions are taken as given, and the theorems are algebraic steps using them. At the first anti-Bragg point φ = π, so sin(φ/2) appears as sin(π/2) and the diffuse fraction is 4θ(1 − θ).
-/

open Real

namespace SpecularAndDiffuseFractionsOfAn

/-- At the anti-Bragg phase φ = π, the specular fraction 1 − 4θ(1 − θ)sin²(φ/2) equals (1 − 2θ)². -/
theorem specular_fraction_at_anti_bragg (th : ℝ) :
    1 - 4 * th * (1 - th) * (sin (π / 2)) ^ 2 = (1 - 2 * th) ^ 2 := by
  simp
  ring

/-- The anti-Bragg specular fraction (1 − 2θ)² and diffuse fraction 4θ(1 − θ) add up to 1 for every coverage θ. -/
theorem anti_bragg_specular_and_diffuse_fractions_sum_to_one (th : ℝ) :
    (1 - 2 * th) ^ 2 + 4 * th * (1 - th) = 1 := by
  ring

end SpecularAndDiffuseFractionsOfAn
